import Mathlib

/-!
# Density and pressure slopes of a two-temperature electron plasma

A plasma contains a cold and a hot Maxwellian electron population, each with a uniform temperature and each following its own Boltzmann relation in the electrostatic potential. The variable f is the drop of the potential below its value at the plasma centre, in volts. The temperatures of the cold and hot electrons are t1 and t2, also in volts, so that t1 stands for the energy e·t1, with e the positive elementary charge. The densities of the cold and hot electrons at the centre are g1 and g2. At the potential drop f, nsym is the total electron density and bsym is the hot fraction, the hot-electron density divided by nsym. TBsym is the effective temperature given by 1/TBsym = (1 − bsym)/t1 + bsym/t2.
-/

open Real

namespace DensityAndPressureSlopesOfA

/-- The derivative of the logarithm of the total electron density with respect to the potential drop f is −1/TBsym. Here 1/TBsym is the mean of the two inverse temperatures, weighted by the density fractions at f. -/
theorem deriv_log_electron_density_eq_neg_inv_effective_temperature (f t1 t2 g1 g2 nsym bsym TBsym : ℝ) (hf : 0 < f) (ht1 : 0 < t1) (ht2 : 0 < t2)
    (hg1 : 0 < g1) (hg2 : 0 < g2) (hne : (1 - bsym) / t1 + bsym / t2 ≠ 0) (hne1 : TBsym ≠ 0)
    (ensym : nsym = g1 * exp ((-f) / t1) + g2 * exp ((-f) / t2))
    (ebsym : bsym = g2 * exp ((-f) / t2) / nsym)
    (eTBsym : TBsym = 1 / ((1 - bsym) / t1 + bsym / t2)) :
    deriv (fun f ↦ log (g1 * exp ((-f) / t1) + g2 * exp ((-f) / t2))) f = (-1) / TBsym := by
  subst eTBsym ebsym ensym
  have hder : HasDerivAt (fun f ↦ log (g1 * exp ((-f) / t1) + g2 * exp ((-f) / t2))) _ f :=
    ((((hasDerivAt_id' _).fun_neg.div_const t1).exp.const_mul g1).fun_add (((hasDerivAt_id' _).fun_neg.div_const t2).exp.const_mul g2)).log (by positivity)
  rw [hder.deriv]
  field_simp
  ring

/-- The total electron pressure divided by e, which is the sum of density times temperature in volts over both populations, has the derivative −nsym with respect to the potential drop f. -/
theorem deriv_electron_pressure_eq_neg_density (f t1 t2 g1 g2 nsym : ℝ) (hf : 0 < f) (ht1 : 0 < t1) (ht2 : 0 < t2) (hg1 : 0 < g1)
    (hg2 : 0 < g2) (ensym : nsym = g1 * exp ((-f) / t1) + g2 * exp ((-f) / t2)) :
    deriv (fun f ↦ g1 * t1 * exp ((-f) / t1) + g2 * t2 * exp ((-f) / t2)) f = -nsym := by
  subst ensym
  have hder : HasDerivAt (fun f ↦ g1 * t1 * exp ((-f) / t1) + g2 * t2 * exp ((-f) / t2)) _ f :=
    (((hasDerivAt_id' _).fun_neg.div_const t1).exp.const_mul (g1 * t1)).fun_add (((hasDerivAt_id' _).fun_neg.div_const t2).exp.const_mul (g2 * t2))
  rw [hder.deriv]
  field_simp
  ring

end DensityAndPressureSlopesOfA
